import Mathlib

/-!
# Quasi-shear slowness at a symmetry axis of an elastic crystal

Plane waves travel in a symmetry plane of a homogeneous, linearly elastic crystal without piezoelectric coupling, with displacements in that plane. Gsh is the shear modulus, Gsh + dP the longitudinal modulus along the axis under study, and Qtr = Gsh + dQ the one across it. Kco is Gsh plus the modulus that couples the two normal strains. Wm and Um are the squared slowness components along and across the axis, each divided by the density. The slowness equation sets ((Gsh + dP)·Wm + Gsh·Um − 1)·(Gsh·Wm + Qtr·Um − 1) − Kco²·Wm·Um to zero.

For a hexagonal crystal, s11, s33 and s44 are the stiffnesses C₁₁, C₃₃ and C₄₄, with C₁₁ and C₃₃ above C₄₄. The quasi-shear slowness curve is concave at an axis when (C₁₃ + C₄₄)² exceeds a threshold: s11·(s33 − s44) for the c axis, s33·(s11 − s44) for a basal direction.
-/

open Real

namespace QuasiShearSlownessAtASymmetry

/-- Implicit differentiation of the slowness equation at the axial shear point Wm = 1/Gsh, Um = 0 gives the slope of Wm with respect to Um as (Kco²/dP − Qtr)/Gsh. -/
theorem quasi_shear_slowness_slope_at_axis (Gsh dP dQ Kco Qtr : ℝ) (hGsh : 0 < Gsh) (hdP : 0 < dP) (hdQ : 0 < dQ) (hKco : 0 < Kco)
    (hne : deriv (fun Wm ↦ ((Gsh + dP) * Wm + Gsh * 0 - 1) * (Gsh * Wm + (Gsh + dQ) * 0 - 1) - Kco ^ 2 * Wm * 0) (1 / Gsh) ≠ 0)
    (eQtr : Qtr = Gsh + dQ) :
    (-deriv (fun Um ↦ ((Gsh + dP) * (1 / Gsh) + Gsh * Um - 1) * (Gsh * (1 / Gsh) + (Gsh + dQ) * Um - 1) - Kco ^ 2 * (1 / Gsh) * Um) 0) / deriv (fun Wm ↦ ((Gsh + dP) * Wm + Gsh * 0 - 1) * (Gsh * Wm + (Gsh + dQ) * 0 - 1) - Kco ^ 2 * Wm * 0) (1 / Gsh) = (Kco ^ 2 / dP - Qtr) / Gsh := by
  subst eQtr
  have hder1 : HasDerivAt (fun Um ↦ ((Gsh + dP) * (1 / Gsh) + Gsh * Um - 1) * (Gsh * (1 / Gsh) + (Gsh + dQ) * Um - 1) - Kco ^ 2 * (1 / Gsh) * Um) _ 0 :=
    (((((hasDerivAt_id' _).const_mul Gsh).const_add ((Gsh + dP) * (1 / Gsh))).sub_const 1).fun_mul ((((hasDerivAt_id' _).const_mul (Gsh + dQ)).const_add (Gsh * (1 / Gsh))).sub_const 1)).fun_sub ((hasDerivAt_id' _).const_mul (Kco ^ 2 * (1 / Gsh)))
  have hder2 : HasDerivAt (fun Wm ↦ ((Gsh + dP) * Wm + Gsh * 0 - 1) * (Gsh * Wm + (Gsh + dQ) * 0 - 1) - Kco ^ 2 * Wm * 0) _ (1 / Gsh) :=
    (((((hasDerivAt_id' _).const_mul (Gsh + dP)).add_const (Gsh * 0)).sub_const 1).fun_mul ((((hasDerivAt_id' _).const_mul Gsh).add_const ((Gsh + dQ) * 0)).sub_const 1)).fun_sub (((hasDerivAt_id' _).const_mul (Kco ^ 2)).mul_const 0)
  rw [hder1.deriv, hder2.deriv]
  grind

/-- The concavity threshold for a basal direction minus that for the c axis equals C₄₄·(C₁₁ − C₃₃). -/
theorem basal_threshold_sub_c_axis_threshold (s11 s33 s44 : ℝ) (hs11 : 0 < s11) (hs33 : 0 < s33) (hs44 : 0 < s44) :
    s33 * (s11 - s44) - s11 * (s33 - s44) = s44 * (s11 - s33) := by
  ring

end QuasiShearSlownessAtASymmetry
